import Mathlib

/-!
# The loading law for XeF₂ etching of a silicon wafer

XeF₂ etches silicon in a well-mixed reactor of volume vo, two molecules removing one atom. XeF₂, an ideal gas with mean molecular speed vv, enters at q molecules per second and is pumped at pressure-independent speed sp (volume per time). Molecules striking the exposed wafer area ar react with density-independent probability pr; no other surface consumes XeF₂. The wafer thus acts as a second pump of speed sws = pr·vv·ar/4. The XeF₂ number density is n0 initially, nt at time t, and nss = q/(sp+sws) in the steady state. The utilisation us = sws/(sp+sws) is the fraction of the inflow that reacts. With nn silicon atoms per unit volume of solid, the loading law gives the steady etch rate (depth per time) as law = q/(2·nn·(ar+4·sp/(pr·vv))). All quantities are positive.
-/

open Real

namespace TheLoadingLawForXefEtching

/-- The density nt = nss + (n0 − nss)·exp(−t·(sp + sws)/vo) satisfies the XeF₂ balance vo·d(nt)/dt = q − (sp + sws)·nt. -/
theorem exponential_relaxation_satisfies_particle_balance (t q sp ar pr vv vo n0 sws nss nt : ℝ) (ht : 0 < t) (hq : 0 < q) (hsp : 0 < sp)
    (har : 0 < ar) (hpr : 0 < pr) (hvv : 0 < vv) (hvo : 0 < vo) (hn0 : 0 < n0)
    (esws : sws = pr * vv * ar / 4) (enss : nss = q / (sp + sws))
    (ent : nt = nss + (n0 - nss) * exp ((-t) * (sp + sws) / vo)) :
    vo * deriv (fun t ↦ q / (sp + pr * vv * ar / 4) + (n0 - q / (sp + pr * vv * ar / 4)) * exp ((-t) * (sp + pr * vv * ar / 4) / vo)) t = q - (sp + sws) * nt := by
  subst ent enss esws
  have hder : HasDerivAt (fun t ↦ q / (sp + pr * vv * ar / 4) + (n0 - q / (sp + pr * vv * ar / 4)) * exp ((-t) * (sp + pr * vv * ar / 4) / vo)) _ t :=
    ((((hasDerivAt_id' _).fun_neg.mul_const (sp + pr * vv * ar / 4)).div_const vo).exp.const_mul (n0 - q / (sp + pr * vv * ar / 4))).const_add (q / (sp + pr * vv * ar / 4))
  rw [hder.deriv]
  field_simp
  ring

/-- The etch rate pr·nss·vv/(8·nn) at the steady XeF₂ density equals the rate given by the loading law. -/
theorem etch_rate_at_steady_density_eq_loading_law (q sp ar pr vv nn law sws nss : ℝ) (hq : 0 < q) (hsp : 0 < sp) (har : 0 < ar)
    (hpr : 0 < pr) (hvv : 0 < vv) (hnn : 0 < nn)
    (elaw : law = q / (2 * nn * (ar + 4 * sp / (pr * vv)))) (esws : sws = pr * vv * ar / 4)
    (enss : nss = q / (sp + sws)) :
    pr * nss * vv / (8 * nn) = law := by
  subst enss esws elaw
  field_simp
  ring

/-- The steady etch rate is the utilisation us times q/(2·nn·ar), the rate if the wafer consumed the whole inflow. -/
theorem etch_rate_eq_utilisation_mul_full_consumption_rate (q sp ar pr vv nn law sws us : ℝ) (hq : 0 < q) (hsp : 0 < sp) (har : 0 < ar)
    (hpr : 0 < pr) (hvv : 0 < vv) (hnn : 0 < nn)
    (elaw : law = q / (2 * nn * (ar + 4 * sp / (pr * vv)))) (esws : sws = pr * vv * ar / 4)
    (eus : us = sws / (sp + sws)) :
    law = us * q / (2 * nn * ar) := by
  subst eus esws elaw
  field_simp
  ring

/-- The steady etch rate is the unreacted fraction 1 − us times q·pr·vv/(8·nn·sp), the rate for a vanishingly small area. -/
theorem etch_rate_eq_unreacted_fraction_mul_small_area_rate (q sp ar pr vv nn law sws us : ℝ) (hq : 0 < q) (hsp : 0 < sp) (har : 0 < ar)
    (hpr : 0 < pr) (hvv : 0 < vv) (hnn : 0 < nn)
    (elaw : law = q / (2 * nn * (ar + 4 * sp / (pr * vv)))) (esws : sws = pr * vv * ar / 4)
    (eus : us = sws / (sp + sws)) :
    law = (1 - us) * q * pr * vv / (8 * nn * sp) := by
  subst eus esws elaw
  field_simp
  ring

/-- The relative change of the steady etch rate per relative change of the inflow, q·(∂law/∂q)/law, equals 1. -/
theorem relative_sensitivity_to_inflow_eq_one (q sp ar pr vv nn law : ℝ) (hq : 0 < q) (hsp : 0 < sp) (har : 0 < ar) (hpr : 0 < pr)
    (hvv : 0 < vv) (hnn : 0 < nn) (elaw : law = q / (2 * nn * (ar + 4 * sp / (pr * vv)))) :
    q * deriv (fun q ↦ q / (2 * nn * (ar + 4 * sp / (pr * vv)))) q / law = 1 := by
  subst elaw
  have hder : HasDerivAt (fun q ↦ q / (2 * nn * (ar + 4 * sp / (pr * vv)))) _ q :=
    (hasDerivAt_id' _).div_const (2 * nn * (ar + 4 * sp / (pr * vv)))
  rw [hder.deriv]
  field_simp

/-- The relative change of the steady etch rate per relative change of the exposed area, ar·(∂law/∂ar)/law, equals −us. -/
theorem relative_sensitivity_to_area_eq_neg_utilisation (q sp ar pr vv nn law sws us : ℝ) (hq : 0 < q) (hsp : 0 < sp) (har : 0 < ar)
    (hpr : 0 < pr) (hvv : 0 < vv) (hnn : 0 < nn)
    (elaw : law = q / (2 * nn * (ar + 4 * sp / (pr * vv)))) (esws : sws = pr * vv * ar / 4)
    (eus : us = sws / (sp + sws)) :
    ar * deriv (fun ar ↦ q / (2 * nn * (ar + 4 * sp / (pr * vv)))) ar / law = -us := by
  subst eus esws elaw
  have hder : HasDerivAt (fun ar ↦ q / (2 * nn * (ar + 4 * sp / (pr * vv)))) _ ar :=
    (hasDerivAt_const _ q).fun_div (((hasDerivAt_id' _).add_const (4 * sp / (pr * vv))).const_mul (2 * nn)) (by positivity)
  rw [hder.deriv]
  field_simp
  ring

/-- The relative change of the steady etch rate per relative change of the pumping speed, sp·(∂law/∂sp)/law, equals −(1 − us). -/
theorem relative_sensitivity_to_pumping_speed_eq_neg_unreacted_fraction (q sp ar pr vv nn law sws us : ℝ) (hq : 0 < q) (hsp : 0 < sp) (har : 0 < ar)
    (hpr : 0 < pr) (hvv : 0 < vv) (hnn : 0 < nn)
    (elaw : law = q / (2 * nn * (ar + 4 * sp / (pr * vv)))) (esws : sws = pr * vv * ar / 4)
    (eus : us = sws / (sp + sws)) :
    sp * deriv (fun sp ↦ q / (2 * nn * (ar + 4 * sp / (pr * vv)))) sp / law = -(1 - us) := by
  subst eus esws elaw
  have hder : HasDerivAt (fun sp ↦ q / (2 * nn * (ar + 4 * sp / (pr * vv)))) _ sp :=
    (hasDerivAt_const _ q).fun_div (((((hasDerivAt_id' _).const_mul 4).div_const (pr * vv)).const_add ar).const_mul (2 * nn)) (by positivity)
  rw [hder.deriv]
  field_simp
  ring

/-- The relative change of the steady etch rate per relative change of the reaction probability, pr·(∂law/∂pr)/law, equals 1 − us. -/
theorem relative_sensitivity_to_reaction_probability_eq_unreacted_fraction (q sp ar pr vv nn law sws us : ℝ) (hq : 0 < q) (hsp : 0 < sp) (har : 0 < ar)
    (hpr : 0 < pr) (hvv : 0 < vv) (hnn : 0 < nn)
    (elaw : law = q / (2 * nn * (ar + 4 * sp / (pr * vv)))) (esws : sws = pr * vv * ar / 4)
    (eus : us = sws / (sp + sws)) :
    pr * deriv (fun pr ↦ q / (2 * nn * (ar + 4 * sp / (pr * vv)))) pr / law = 1 - us := by
  subst eus esws elaw
  have hder : HasDerivAt (fun pr ↦ q / (2 * nn * (ar + 4 * sp / (pr * vv)))) _ pr :=
    (hasDerivAt_const _ q).fun_div ((((hasDerivAt_const _ (4 * sp)).fun_div ((hasDerivAt_id' _).mul_const vv) (by positivity)).const_add ar).const_mul (2 * nn)) (by positivity)
  rw [hder.deriv]
  field_simp
  ring

/-- The relative change of the steady etch rate per relative change of the mean molecular speed, vv·(∂law/∂vv)/law, equals 1 − us. -/
theorem relative_sensitivity_to_mean_speed_eq_unreacted_fraction (q sp ar pr vv nn law sws us : ℝ) (hq : 0 < q) (hsp : 0 < sp) (har : 0 < ar)
    (hpr : 0 < pr) (hvv : 0 < vv) (hnn : 0 < nn)
    (elaw : law = q / (2 * nn * (ar + 4 * sp / (pr * vv)))) (esws : sws = pr * vv * ar / 4)
    (eus : us = sws / (sp + sws)) :
    vv * deriv (fun vv ↦ q / (2 * nn * (ar + 4 * sp / (pr * vv)))) vv / law = 1 - us := by
  subst eus esws elaw
  have hder : HasDerivAt (fun vv ↦ q / (2 * nn * (ar + 4 * sp / (pr * vv)))) _ vv :=
    (hasDerivAt_const _ q).fun_div ((((hasDerivAt_const _ (4 * sp)).fun_div ((hasDerivAt_id' _).const_mul pr) (by positivity)).const_add ar).const_mul (2 * nn)) (by positivity)
  rw [hder.deriv]
  field_simp
  ring

/-- Doubling the exposed area with q, sp, pr, vv and nn fixed lowers the steady etch rate by the fraction sws/(sp + 2·sws), where sws is the wafer's pumping speed before the doubling. -/
theorem fractional_rate_loss_on_doubling_area (q sp ar pr vv nn law sws : ℝ) (hq : 0 < q) (hsp : 0 < sp) (har : 0 < ar) (hpr : 0 < pr)
    (hvv : 0 < vv) (hnn : 0 < nn) (elaw : law = q / (2 * nn * (ar + 4 * sp / (pr * vv))))
    (esws : sws = pr * vv * ar / 4) :
    1 - q / (2 * nn * (2 * ar + 4 * sp / (pr * vv))) / law = sws / (sp + 2 * sws) := by
  subst esws elaw
  field_simp
  ring

/-- The fraction sws/(sp + 2·sws) equals us/(1 + us), where us is the utilisation. -/
theorem area_doubling_loss_fraction_in_terms_of_utilisation (sp ar pr vv sws us : ℝ) (hsp : 0 < sp) (har : 0 < ar) (hpr : 0 < pr) (hvv : 0 < vv)
    (esws : sws = pr * vv * ar / 4) (eus : us = sws / (sp + sws)) :
    us / (1 + us) = sws / (sp + 2 * sws) := by
  subst eus esws
  field_simp
  ring

end TheLoadingLawForXefEtching
